import Mathlib

/-!
# Choked emptying of a gas cylinder without and with strong heat exchange

An ideal gas with constant heat capacity ratio γ leaves a cylinder through a choked orifice. The gas in the cylinder is uniform, and the flow is quasi-steady and isentropic up to the throat. The symbol w is γ − 1, and q is t/τ, the elapsed time over the emptying time τ (initial gas mass over initial mass outflow rate). For emptying without heat exchange, lnp and lnr are the natural logarithms of pressure and density, each divided by its initial value. For strong heat exchange with a wall held at the initial gas temperature, through a constant conductance, ep is 1/κ, where κ is τ over the thermal relaxation time of the full gas charge. The expressions for this case are of first order in 1/κ and apply after a brief initial cooling.
-/

open Real

namespace ChokedEmptyingOfAGasCylinder

/-- If pressure and density follow the given adiabatic emptying laws, the logarithm of the relative pressure is γ times the logarithm of the relative density. -/
theorem log_pressure_eq_gamma_mul_log_density (w q lnp lnr : ℝ) (hw : 0 < w) (hq : 0 < q)
    (elnp : lnp = (-2) * (1 + w) / w * log (1 + w * q / 2))
    (elnr : lnr = (-2) / w * log (1 + w * q / 2)) :
    lnp = (1 + w) * lnr := by
  subst elnr elnp
  ring

/-- The base 1 + (γ − 1)t/(2τ) of the adiabatic emptying law equals its time-proportional term (γ − 1)t/(2τ) multiplied by 1 + 2τ/((γ − 1)t). -/
theorem adiabatic_base_factor_linear_term (w q : ℝ) (hw : 0 < w) (hq : 0 < q) :
    1 + w * q / 2 = w * q / 2 * (1 + 2 / (w * q)) := by
  field_simp
  ring

/-- The relative pressure, written as the product of the first-order expressions for relative density and relative temperature, has the derivative e^(−t/τ) (γ − 1)(1 − 3e^(−t/τ))/2 with respect to 1/κ at 1/κ = 0. -/
theorem deriv_density_mul_temperature_at_isothermal_limit (w q : ℝ) (hw : 0 < w) (hq : 0 < q) :
    deriv (fun ep ↦ exp (-q) * (1 + ep * w * (1 - exp (-q)) / 2) * (1 - ep * w * exp (-q))) 0 = exp (-q) * w * (1 - 3 * exp (-q)) / 2 := by
  have hder : HasDerivAt (fun ep ↦ exp (-q) * (1 + ep * w * (1 - exp (-q)) / 2) * (1 - ep * w * exp (-q))) _ 0 :=
    ((((((hasDerivAt_id' _).mul_const w).mul_const (1 - exp (-q))).div_const 2).const_add 1).const_mul (exp (-q))).fun_mul ((((hasDerivAt_id' _).mul_const w).mul_const (exp (-q))).const_sub 1)
  rw [hder.deriv]
  ring

end ChokedEmptyingOfAGasCylinder
